import Mathlib

/-!
# Critical etch rate for gas bubble release from a surface cavity

A solid etches steadily at a uniform normal speed and gives off gas, all of which dissolves in the liquid. A gas-filled cavity with a circular mouth releases bubbles once the dissolved gas at the surface can drive the gas cap past a hemisphere. Henry's law and ideal gases are assumed, and the contact line stays pinned at the mouth up to the hemisphere.

vexp is the critical etch rate (where positive), k0 the transfer coefficient of dissolved gas from surface to bulk, H0 the Henry constant (dissolved concentration per partial pressure), Q0 the absolute liquid pressure minus the vapour pressure, G0 the surface tension, r0 the mouth radius, b0 the bulk concentration of dissolved gas, g0 the moles of gas per mole of solid, n0 the moles of solid per volume of solid, and w0 a set etch rate.
-/

open Real

namespace CriticalEtchRateForGasBubble

/-- The critical etch rate equals the capillary rate 2·G0·k0·H0/(g0·n0·r0) times a factor that is linear in the mouth radius. -/
theorem critical_rate_eq_capillary_rate_mul (k0 H0 Q0 G0 r0 b0 g0 n0 vexp : ℝ) (hk0 : 0 < k0) (hH0 : 0 < H0) (hQ0 : 0 < Q0)
    (hG0 : 0 < G0) (hr0 : 0 < r0) (hb0 : 0 < b0) (hg0 : 0 < g0) (hn0 : 0 < n0)
    (evexp : vexp = k0 * (H0 * (Q0 + 2 * G0 / r0) - b0) / (g0 * n0)) :
    vexp = 2 * G0 * k0 * H0 / (g0 * n0 * r0) * (1 + r0 * (Q0 - b0 / H0) / (2 * G0)) := by
  subst evexp
  field_simp
  ring

/-- The formula for the critical etch rate gives the set rate w0 when the mouth radius is 2·G0·k0·H0 divided by g0·n0 times the excess of w0 over the flat-meniscus rate k0·(H0·Q0 − b0)/(g0·n0). This excess must not be zero. -/
theorem critical_rate_eq_set_rate_at_radius (k0 H0 Q0 G0 b0 g0 n0 w0 : ℝ) (hk0 : 0 < k0) (hH0 : 0 < H0) (hQ0 : 0 < Q0) (hG0 : 0 < G0)
    (hb0 : 0 < b0) (hg0 : 0 < g0) (hn0 : 0 < n0) (hw0 : 0 < w0)
    (hne : 2 * G0 * k0 * H0 / (g0 * n0 * (w0 - k0 * (H0 * Q0 - b0) / (g0 * n0))) ≠ 0)
    (hne1 : g0 * n0 * (w0 - k0 * (H0 * Q0 - b0) / (g0 * n0)) ≠ 0) :
    k0 * (H0 * (Q0 + 2 * G0 / (2 * G0 * k0 * H0 / (g0 * n0 * (w0 - k0 * (H0 * Q0 - b0) / (g0 * n0))))) - b0) / (g0 * n0) = w0 := by
  field_simp
  ring

/-- The logarithmic slope of the critical etch rate with respect to the mouth radius is minus the capillary pressure 2·G0/r0, divided by the gas partial pressure at release, Q0 + 2·G0/r0, less b0/H0. -/
theorem log_slope_critical_rate_mouth_radius (k0 H0 Q0 G0 r0 b0 g0 n0 vexp : ℝ) (hk0 : 0 < k0) (hH0 : 0 < H0) (hQ0 : 0 < Q0)
    (hG0 : 0 < G0) (hr0 : 0 < r0) (hb0 : 0 < b0) (hg0 : 0 < g0) (hn0 : 0 < n0)
    (hne : vexp ≠ 0) (hne1 : Q0 + 2 * G0 / r0 - b0 / H0 ≠ 0)
    (evexp : vexp = k0 * (H0 * (Q0 + 2 * G0 / r0) - b0) / (g0 * n0)) :
    r0 * deriv (fun r0 ↦ k0 * (H0 * (Q0 + 2 * G0 / r0) - b0) / (g0 * n0)) r0 / vexp = (-(2 * G0 / r0)) / (Q0 + 2 * G0 / r0 - b0 / H0) := by
  subst evexp
  have hder : HasDerivAt (fun r0 ↦ k0 * (H0 * (Q0 + 2 * G0 / r0) - b0) / (g0 * n0)) _ r0 :=
    ((((((hasDerivAt_const _ (2 * G0)).fun_div (hasDerivAt_id' _) (by positivity)).const_add Q0).const_mul H0).sub_const b0).const_mul k0).div_const (g0 * n0)
  rw [hder.deriv]
  field_simp
  ring

/-- At fixed bulk concentration of dissolved gas, the logarithmic slope of the critical etch rate with respect to the Henry constant is the gas partial pressure at release, Q0 + 2·G0/r0, divided by that same pressure less b0/H0. -/
theorem log_slope_critical_rate_henry_constant (k0 H0 Q0 G0 r0 b0 g0 n0 vexp : ℝ) (hk0 : 0 < k0) (hH0 : 0 < H0) (hQ0 : 0 < Q0)
    (hG0 : 0 < G0) (hr0 : 0 < r0) (hb0 : 0 < b0) (hg0 : 0 < g0) (hn0 : 0 < n0)
    (hne : vexp ≠ 0) (hne1 : Q0 + 2 * G0 / r0 - b0 / H0 ≠ 0)
    (evexp : vexp = k0 * (H0 * (Q0 + 2 * G0 / r0) - b0) / (g0 * n0)) :
    H0 * deriv (fun H0 ↦ k0 * (H0 * (Q0 + 2 * G0 / r0) - b0) / (g0 * n0)) H0 / vexp = (Q0 + 2 * G0 / r0) / (Q0 + 2 * G0 / r0 - b0 / H0) := by
  subst evexp
  have hder : HasDerivAt (fun H0 ↦ k0 * (H0 * (Q0 + 2 * G0 / r0) - b0) / (g0 * n0)) _ H0 :=
    ((((hasDerivAt_id' _).mul_const (Q0 + 2 * G0 / r0)).sub_const b0).const_mul k0).div_const (g0 * n0)
  rw [hder.deriv]
  field_simp

end CriticalEtchRateForGasBubble
